import Mathlib

/-!
# Resistance penalty of a nucleation layer in a tungsten plug

A cylindrical tungsten plug of radius aa and length LL consists of a core of resistivity rb and a nucleation layer of resistivity rn lining the side wall. The layer has thickness x, so the core radius is b = aa − x. Both regions are ohmic, the current is steady, the end faces are equipotentials and the side wall is insulating, so core and layer conduct in parallel: R = LL/(π[b²/rb + (aa² − b²)/rn]). The theorems take this formula as given. A plug of core material alone has R₀ = rb·LL/(π·aa²), and the penalty is δ = R/R₀ − 1. Further, u = x/aa is the relative layer thickness, ss = rn/rb the resistivity ratio, and k = 1 − rb/rn the layer's fractional conductivity deficit. The layer occupies the fraction u(2 − u) of the cross-section.
-/

open Real

namespace ResistancePenaltyOfANucleationLayer

/-- For core and layer in parallel, with core radius aa(1 − u) and layer conductivity (1 − k)/rb, the penalty R/R₀ − 1 equals k·u(2 − u)/(1 − k·u(2 − u)). -/
theorem penalty_closed_form (aa LL rb u k : ℝ) (haa : 0 < aa) (hLL : 0 < LL) (hrb : 0 < rb) (hu : 0 < u) (hk : 0 < k)
    (hne : π * ((aa * (1 - u)) ^ 2 / rb + (aa ^ 2 - (aa * (1 - u)) ^ 2) * (1 - k) / rb) ≠ 0)
    (hne1 : 1 - k * u * (2 - u) ≠ 0) :
    LL / (π * ((aa * (1 - u)) ^ 2 / rb + (aa ^ 2 - (aa * (1 - u)) ^ 2) * (1 - k) / rb)) / (rb * LL / (π * aa ^ 2)) - 1 = k * u * (2 - u) / (1 - k * u * (2 - u)) := by
  grind

/-- At fixed conductivity deficit k, the derivative of the penalty with respect to the relative thickness u is 2k(1 − u)/(1 − k·u(2 − u))². -/
theorem penalty_deriv_relative_thickness (u k : ℝ) (hu : 0 < u) (hk : 0 < k) (hne : 1 - k * u * (2 - u) ≠ 0)
    (hne1 : (1 - k * u * (2 - u)) ^ 2 ≠ 0) :
    deriv (fun u ↦ k * u * (2 - u) / (1 - k * u * (2 - u))) u = 2 * k * (1 - u) / (1 - k * u * (2 - u)) ^ 2 := by
  have hder : HasDerivAt (fun u ↦ k * u * (2 - u) / (1 - k * u * (2 - u))) _ u :=
    (((hasDerivAt_id' _).const_mul k).fun_mul ((hasDerivAt_id' _).const_sub 2)).fun_div ((((hasDerivAt_id' _).const_mul k).fun_mul ((hasDerivAt_id' _).const_sub 2)).const_sub 1) hne
  rw [hder.deriv]
  ring

/-- At fixed relative thickness u, the derivative of the penalty with respect to the conductivity deficit k is u(2 − u)/(1 − k·u(2 − u))². -/
theorem penalty_deriv_conductivity_deficit (u k : ℝ) (hu : 0 < u) (hk : 0 < k) (hne : 1 - k * u * (2 - u) ≠ 0)
    (hne1 : (1 - k * u * (2 - u)) ^ 2 ≠ 0) :
    deriv (fun k ↦ k * u * (2 - u) / (1 - k * u * (2 - u))) k = u * (2 - u) / (1 - k * u * (2 - u)) ^ 2 := by
  have hder : HasDerivAt (fun k ↦ k * u * (2 - u) / (1 - k * u * (2 - u))) _ k :=
    (((hasDerivAt_id' _).mul_const u).mul_const (2 - u)).fun_div ((((hasDerivAt_id' _).mul_const u).mul_const (2 - u)).const_sub 1) hne
  rw [hder.deriv]
  ring

/-- At u = 1, where the layer fills the whole plug, the penalty with k = 1 − 1/ss equals ss − 1. -/
theorem penalty_when_layer_fills_plug (ss : ℝ) (hss : 0 < ss) (hne : 1 - (1 - 1 / ss) * 1 * (2 - 1) ≠ 0) :
    (1 - 1 / ss) * 1 * (2 - 1) / (1 - (1 - 1 / ss) * 1 * (2 - 1)) = ss - 1 := by
  field_simp
  ring

/-- At k = 1, where the layer is an insulator, the penalty equals 1/(1 − u)² − 1. -/
theorem penalty_for_insulating_layer (u : ℝ) (hu : 0 < u) (hne : 1 - 1 * u * (2 - u) ≠ 0) (hne1 : (1 - u) ^ 2 ≠ 0) :
    1 * u * (2 - u) / (1 - 1 * u * (2 - u)) = 1 / (1 - u) ^ 2 - 1 := by
  grind

/-- The derivative of the resistance ratio R/R₀ with respect to the layer thickness x, taken at x = 0, is (2/aa)(1 − rb/rn). -/
theorem resistance_ratio_slope_at_zero_thickness (aa rb rn : ℝ) (haa : 0 < aa) (hrb : 0 < rb) (hrn : 0 < rn)
    (hne : (aa - 0) ^ 2 / rb + (aa ^ 2 - (aa - 0) ^ 2) / rn ≠ 0) :
    deriv (fun x ↦ aa ^ 2 / rb / ((aa - x) ^ 2 / rb + (aa ^ 2 - (aa - x) ^ 2) / rn)) 0 = 2 / aa * (1 - rb / rn) := by
  have hder : HasDerivAt (fun x ↦ aa ^ 2 / rb / ((aa - x) ^ 2 / rb + (aa ^ 2 - (aa - x) ^ 2) / rn)) _ 0 :=
    (hasDerivAt_const _ (aa ^ 2 / rb)).fun_div (((((hasDerivAt_id' _).const_sub aa).fun_pow 2).div_const rb).fun_add (((((hasDerivAt_id' _).const_sub aa).fun_pow 2).const_sub (aa ^ 2)).div_const rn)) (by positivity)
  rw [hder.deriv]
  field_simp
  ring

/-- The relative error 1 − δ₁/δ of the first-order penalty δ₁ = 2k·u against the exact penalty δ equals 2k·u − u/(2 − u). -/
theorem relative_error_of_first_order_penalty (u k : ℝ) (hu : 0 < u) (hk : 0 < k) (hne : k * u * (2 - u) / (1 - k * u * (2 - u)) ≠ 0)
    (hne1 : 1 - k * u * (2 - u) ≠ 0) (hne2 : 2 - u ≠ 0) :
    1 - 2 * k * u / (k * u * (2 - u) / (1 - k * u * (2 - u))) = 2 * k * u - u / (2 - u) := by
  field_simp
  ring

end ResistancePenaltyOfANucleationLayer
